import Mathlib

/-!
# Curvature of a strained film on a thinned substrate with equal elastic constants

A film (thickness hf) is bonded to a substrate (thickness hs); Ht = hf+hs. Both are isotropic, linearly elastic and free of external load, sharing Young's modulus Ey, Poisson ratio nu and biaxial modulus Mb = Mi = Ey/(1−nu). The mismatch em is the in-plane strain the film needs to fit the unstressed substrate.

As plates with straight normals, both bend to one spherical curvature kap, positive when the film side is concave. Pf is the film's force per unit length. At height ζ above a layer's mid-plane, the in-plane stress is Pf/hf−Mb·kap·ζ in the film and −Pf/hs−Mb·kap·ζ in the substrate; sigb is its value at the substrate's back face.

A virtual-work argument uses the test displacement v = (b·x·z, b·y·z, −b(x²+y²)/2−b·nu·z²/(1−nu)), with b constant, x, y in-plane coordinates, z height above the stack's mid-plane, and in-plane test stress tau = Mi·b·z.
-/

open Real

namespace CurvatureOfAStrainedFilmOn

/-- The curvature kap = 6·em·hf·hs/Ht³, with the film force Pf = Mb·kap·(hf³ + hs³)/(6·Ht) from moment balance, satisfies the condition of equal strain on both sides of the interface: Pf·Ht/(Mb·hf·hs) + kap·Ht/2 = em. -/
theorem curvature_satisfies_interface_matching (hf hs Mb em Ht kap Pf : ℝ) (hhf : 0 < hf) (hhs : 0 < hs) (hMb : 0 < Mb)
    (eHt : Ht = hf + hs) (ekap : kap = 6 * em * hf * hs / Ht ^ 3)
    (ePf : Pf = Mb * kap * (hf ^ 3 + hs ^ 3) / (6 * Ht)) :
    Pf * Ht / (Mb * hf * hs) + kap * Ht / 2 = em := by
  subst ePf ekap eHt
  field_simp
  ring

/-- With this curvature and film force, the in-plane stress on the film side of the interface minus that on the substrate side equals Mb·em. -/
theorem stress_jump_at_interface (hf hs Mb em : ℝ) (hhf : 0 < hf) (hhs : 0 < hs) (hMb : 0 < Mb) :
    Mb * (6 * em * hf * hs / (hf + hs) ^ 3) * (hf ^ 3 + hs ^ 3) / (6 * (hf + hs)) / hf - Mb * (6 * em * hf * hs / (hf + hs) ^ 3) * (0 - hf / 2) - ((-(Mb * (6 * em * hf * hs / (hf + hs) ^ 3) * (hf ^ 3 + hs ^ 3) / (6 * (hf + hs)))) / hs - Mb * (6 * em * hf * hs / (hf + hs) ^ 3) * (0 + hs / 2)) = Mb * em := by
  field_simp
  ring

/-- At fixed film thickness and mismatch, the derivative of the curvature 6·em·hf·hs/(hf + hs)³ with respect to hs is 6·em·hf·(hf − 2·hs)/Ht⁴. -/
theorem curvature_derivative_in_substrate_thickness (hf hs em Ht : ℝ) (hhf : 0 < hf) (hhs : 0 < hs) (eHt : Ht = hf + hs) :
    deriv (fun hs ↦ 6 * em * hf * hs / (hf + hs) ^ 3) hs = 6 * em * hf * (hf - 2 * hs) / Ht ^ 4 := by
  subst eHt
  have hder : HasDerivAt (fun hs ↦ 6 * em * hf * hs / (hf + hs) ^ 3) _ hs :=
    ((hasDerivAt_id' _).const_mul (6 * em * hf)).fun_div (((hasDerivAt_id' _).const_add hf).fun_pow 3) (by positivity)
  rw [hder.deriv]
  field_simp
  ring

/-- At hs = hf/2 the curvature equals 8·em/(9·hf). -/
theorem curvature_when_substrate_is_half_film_thickness (hf em : ℝ) (hhf : 0 < hf) :
    6 * em * hf * (hf / 2) / (hf + hf / 2) ^ 3 = 8 * em / (9 * hf) := by
  field_simp
  ring

/-- The in-plane stress in the substrate, evaluated at its back face ζ = −hs/2, equals sigb = Mb·em·hf·(2·hs − hf)/Ht². -/
theorem stress_at_substrate_back_face (hf hs Mb em Ht sigb : ℝ) (hhf : 0 < hf) (hhs : 0 < hs) (hMb : 0 < Mb)
    (eHt : Ht = hf + hs) (esigb : sigb = Mb * em * hf * (2 * hs - hf) / Ht ^ 2) :
    (-(Mb * (6 * em * hf * hs / (hf + hs) ^ 3) * (hf ^ 3 + hs ^ 3) / (6 * (hf + hs)))) / hs - Mb * (6 * em * hf * hs / (hf + hs) ^ 3) * ((-hs) + hs / 2) = sigb := by
  subst esigb eHt
  field_simp
  ring

/-- The derivative of the curvature with respect to hs equals −6·sigb/(Mb·Ht²), where sigb is the stress at the back face. -/
theorem curvature_derivative_from_back_face_stress (hf hs Mb em Ht sigb : ℝ) (hhf : 0 < hf) (hhs : 0 < hs) (hMb : 0 < Mb)
    (eHt : Ht = hf + hs) (esigb : sigb = Mb * em * hf * (2 * hs - hf) / Ht ^ 2) :
    deriv (fun hs ↦ 6 * em * hf * hs / (hf + hs) ^ 3) hs = (-6) * sigb / (Mb * Ht ^ 2) := by
  subst esigb eHt
  have hder : HasDerivAt (fun hs ↦ 6 * em * hf * hs / (hf + hs) ^ 3) _ hs :=
    ((hasDerivAt_id' _).const_mul (6 * em * hf)).fun_div (((hasDerivAt_id' _).const_add hf).fun_pow 3) (by positivity)
  rw [hder.deriv]
  field_simp
  ring

/-- The test displacement obeys ∂vx/∂z = −∂vz/∂x, so its xz shear strain is zero. -/
theorem test_field_xz_shear_vanishes (b x y z nu : ℝ) (hb : 0 < b) (hnu : 0 < nu) (hne : 1 - nu ≠ 0) :
    deriv (fun z ↦ b * x * z) z = -deriv (fun x ↦ (-b) * (x ^ 2 + y ^ 2) / 2 - b * nu * z ^ 2 / (1 - nu)) x := by
  have hder1 : HasDerivAt (fun z ↦ b * x * z) _ z :=
    (hasDerivAt_id' _).const_mul (b * x)
  have hder2 : HasDerivAt (fun x ↦ (-b) * (x ^ 2 + y ^ 2) / 2 - b * nu * z ^ 2 / (1 - nu)) _ x :=
    (((((hasDerivAt_id' _).fun_pow 2).add_const (y ^ 2)).const_mul (-b)).div_const 2).sub_const (b * nu * z ^ 2 / (1 - nu))
  rw [hder1.deriv, hder2.deriv]
  ring

/-- The test displacement obeys ∂vy/∂z = −∂vz/∂y, so its yz shear strain is zero. -/
theorem test_field_yz_shear_vanishes (b x y z nu : ℝ) (hb : 0 < b) (hnu : 0 < nu) (hne : 1 - nu ≠ 0) :
    deriv (fun z ↦ b * y * z) z = -deriv (fun y ↦ (-b) * (x ^ 2 + y ^ 2) / 2 - b * nu * z ^ 2 / (1 - nu)) y := by
  have hder1 : HasDerivAt (fun z ↦ b * y * z) _ z :=
    (hasDerivAt_id' _).const_mul (b * y)
  have hder2 : HasDerivAt (fun y ↦ (-b) * (x ^ 2 + y ^ 2) / 2 - b * nu * z ^ 2 / (1 - nu)) _ y :=
    (((((hasDerivAt_id' _).fun_pow 2).const_add (x ^ 2)).const_mul (-b)).div_const 2).sub_const (b * nu * z ^ 2 / (1 - nu))
  rw [hder1.deriv, hder2.deriv]
  ring

/-- The normal strain ∂vz/∂z of the test displacement is −2·nu·b·z/(1 − nu). -/
theorem test_field_zz_strain (b x y z nu : ℝ) (hb : 0 < b) (hnu : 0 < nu) (hne : 1 - nu ≠ 0) :
    deriv (fun z ↦ (-b) * (x ^ 2 + y ^ 2) / 2 - b * nu * z ^ 2 / (1 - nu)) z = (-2) * nu * b * z / (1 - nu) := by
  have hder : HasDerivAt (fun z ↦ (-b) * (x ^ 2 + y ^ 2) / 2 - b * nu * z ^ 2 / (1 - nu)) _ z :=
    ((((hasDerivAt_id' _).fun_pow 2).const_mul (b * nu)).div_const (1 - nu)).const_sub ((-b) * (x ^ 2 + y ^ 2) / 2)
  rw [hder.deriv]
  ring

/-- The normal strain ∂vx/∂x of the test displacement equals (tau − nu·tau)/Ey, the value Hooke's law gives for an equal biaxial in-plane stress tau with no stress along z. -/
theorem test_field_xx_strain_obeys_hooke (Ey b x z nu Mi tau : ℝ) (hEy : 0 < Ey) (hb : 0 < b) (hnu : 0 < nu) (hne : 1 - nu ≠ 0)
    (eMi : Mi = Ey / (1 - nu)) (etau : tau = Mi * b * z) :
    deriv (fun x ↦ b * x * z) x = (tau - nu * tau) / Ey := by
  subst etau eMi
  have hder : HasDerivAt (fun x ↦ b * x * z) _ x :=
    ((hasDerivAt_id' _).const_mul b).mul_const z
  rw [hder.deriv]
  field_simp

/-- The normal strain ∂vy/∂y of the test displacement equals (tau − nu·tau)/Ey, the value Hooke's law gives for an equal biaxial in-plane stress tau with no stress along z. -/
theorem test_field_yy_strain_obeys_hooke (Ey b y z nu Mi tau : ℝ) (hEy : 0 < Ey) (hb : 0 < b) (hnu : 0 < nu) (hne : 1 - nu ≠ 0)
    (eMi : Mi = Ey / (1 - nu)) (etau : tau = Mi * b * z) :
    deriv (fun y ↦ b * y * z) y = (tau - nu * tau) / Ey := by
  subst etau eMi
  have hder : HasDerivAt (fun y ↦ b * y * z) _ y :=
    ((hasDerivAt_id' _).const_mul b).mul_const z
  rw [hder.deriv]
  field_simp

/-- The normal strain ∂vz/∂z of the test displacement equals −2·nu·tau/Ey, the value Hooke's law gives for an equal biaxial in-plane stress tau with no stress along z. -/
theorem test_field_zz_strain_obeys_hooke (Ey b x y z nu Mi tau : ℝ) (hEy : 0 < Ey) (hb : 0 < b) (hnu : 0 < nu) (hne : 1 - nu ≠ 0)
    (eMi : Mi = Ey / (1 - nu)) (etau : tau = Mi * b * z) :
    deriv (fun z ↦ (-b) * (x ^ 2 + y ^ 2) / 2 - b * nu * z ^ 2 / (1 - nu)) z = (-2) * nu * tau / Ey := by
  subst etau eMi
  have hder : HasDerivAt (fun z ↦ (-b) * (x ^ 2 + y ^ 2) / 2 - b * nu * z ^ 2 / (1 - nu)) _ z :=
    ((((hasDerivAt_id' _).fun_pow 2).const_mul (b * nu)).div_const (1 - nu)).const_sub ((-b) * (x ^ 2 + y ^ 2) / 2)
  rw [hder.deriv]
  field_simp
  ring

end CurvatureOfAStrainedFilmOn
